import Mathlib

/-!
# Local-field identities in Onsager's model of a polar liquid

In Onsager's model, a molecule is a point dipole μu (u a unit vector) with polarizability α, centred in a spherical cavity of volume 1/ρ, where ρ is the number density. The surroundings are a uniform, isotropic, linear dielectric with relative permittivity ε (ee) and macroscopic field E; SI units are used.

The squared refractive index n² (nn) fixes yy = ρα/(3ε₀) = (n² − 1)/(n² + 2). The cavity field is G = cav·E, with cav = 3ε/(2ε + 1). With the reaction-field factor f, af is the product αf = yy·2(ε − 1)/(2ε + 1). These expressions are premises, and ε and n² are positive.

The total molecular moment is m = (μu + αG)/(1 − αf). Along the field, the polarization balance ρ⟨m⟩ = ε₀(ε − 1)E then reads (ε − 1)(1 − af) − 3·yy·cav = ρμ⟨u⟩/(ε₀E), where ⟨ ⟩ is the thermal average.
-/

open Real

namespace LocalFieldIdentitiesInOnsagerS

/-- For αf ≠ 1, the factor 1/(1 − αf) by which the reaction field scales the molecular moment equals (2ε + 1)(n² + 2)/(3(2ε + n²)). -/
theorem reaction_field_enhancement_factor (ee nn yy af : ℝ) (hee : 0 < ee) (hnn : 0 < nn) (hne : 1 - af ≠ 0)
    (eyy : yy = (nn - 1) / (nn + 2)) (eaf : af = yy * 2 * (ee - 1) / (2 * ee + 1)) :
    1 / (1 - af) = (2 * ee + 1) * (nn + 2) / (3 * (2 * ee + nn)) := by
  subst eaf eyy
  grind

/-- The term (ε − 1)(1 − αf) of the polarization balance, minus the contribution 3·yy·cav induced by the cavity field, equals 3/(n² + 2) times the orientational part ε − n² of the permittivity. -/
theorem polarization_balance_term_proportional_to_orientational_permittivity (ee nn yy af cav : ℝ) (hee : 0 < ee) (hnn : 0 < nn) (eyy : yy = (nn - 1) / (nn + 2))
    (eaf : af = yy * 2 * (ee - 1) / (2 * ee + 1)) (ecav : cav = 3 * ee / (2 * ee + 1)) :
    (ee - 1) * (1 - af) - 3 * yy * cav = 3 * (ee - nn) / (nn + 2) := by
  subst ecav eaf eyy
  field_simp
  ring

end LocalFieldIdentitiesInOnsagerS
